import Mathlib

/-!
# d occupation of an iron impurity in AlₓGa₁₋ₓAs

An Fe atom replaces a cation in AlₓGa₁₋ₓAs. Each of its three t₂ d orbitals, with energy a, couples to one t₂ combination of the dangling As hybrids, with energy b. The orbitals are orthonormal and the coupling matrix element is w > 0. The two resulting levels are the bonding energy (a + b)/2 − S/2 and the antibonding energy (a + b)/2 + S/2, where S = √((a − b)² + 4w²) is their separation. By the Hellmann–Feynman theorem, the d weight of each state is the derivative of its energy with respect to a, at fixed b and w. Nd is the number of d electrons with 5/2 electrons in the uncoupled e orbitals, six in bonding t₂ states and three in antibonding t₂ states.
-/

open Real

namespace DOccupationOfAnIronImpurity

/-- The derivative of the bonding energy with respect to the d-orbital energy a is (1 − (a − b)/S)/2. -/
theorem deriv_bonding_energy_wrt_d_energy (a b w S : ℝ) (hw : 0 < w) (hne : S ≠ 0) (eS : S = √((a - b) ^ 2 + 4 * w ^ 2)) :
    deriv (fun a ↦ (a + b) / 2 - √((a - b) ^ 2 + 4 * w ^ 2) / 2) a = (1 - (a - b) / S) / 2 := by
  subst eS
  have hder : HasDerivAt (fun a ↦ (a + b) / 2 - √((a - b) ^ 2 + 4 * w ^ 2) / 2) _ a :=
    (((hasDerivAt_id' _).add_const b).div_const 2).fun_sub ((((((hasDerivAt_id' _).sub_const b).fun_pow 2).add_const (4 * w ^ 2)).sqrt (by positivity)).div_const 2)
  rw [hder.deriv]
  ring

/-- The derivative of the antibonding energy with respect to the d-orbital energy a is (1 + (a − b)/S)/2. -/
theorem deriv_antibonding_energy_wrt_d_energy (a b w S : ℝ) (hw : 0 < w) (hne : S ≠ 0) (eS : S = √((a - b) ^ 2 + 4 * w ^ 2)) :
    deriv (fun a ↦ (a + b) / 2 + √((a - b) ^ 2 + 4 * w ^ 2) / 2) a = (1 + (a - b) / S) / 2 := by
  subst eS
  have hder : HasDerivAt (fun a ↦ (a + b) / 2 + √((a - b) ^ 2 + 4 * w ^ 2) / 2) _ a :=
    (((hasDerivAt_id' _).add_const b).div_const 2).fun_add ((((((hasDerivAt_id' _).sub_const b).fun_pow 2).add_const (4 * w ^ 2)).sqrt (by positivity)).div_const 2)
  rw [hder.deriv]
  ring

/-- With the d weights given by the energy derivatives, the d occupation is Nd = 7 − 3(a − b)/(2S). -/
theorem d_occupation_eq_seven_sub_mismatch_term (a b w Nd S : ℝ) (hw : 0 < w) (hne : 2 * S ≠ 0)
    (eNd : Nd = 5 / 2 + 6 * deriv (fun a ↦ (a + b) / 2 - √((a - b) ^ 2 + 4 * w ^ 2) / 2) a + 3 * deriv (fun a ↦ (a + b) / 2 + √((a - b) ^ 2 + 4 * w ^ 2) / 2) a)
    (eS : S = √((a - b) ^ 2 + 4 * w ^ 2)) :
    Nd = 7 - 3 * (a - b) / (2 * S) := by
  subst eS eNd
  have hder1 : HasDerivAt (fun a ↦ (a + b) / 2 - √((a - b) ^ 2 + 4 * w ^ 2) / 2) _ a :=
    (((hasDerivAt_id' _).add_const b).div_const 2).fun_sub ((((((hasDerivAt_id' _).sub_const b).fun_pow 2).add_const (4 * w ^ 2)).sqrt (by positivity)).div_const 2)
  have hder2 : HasDerivAt (fun a ↦ (a + b) / 2 + √((a - b) ^ 2 + 4 * w ^ 2) / 2) _ a :=
    (((hasDerivAt_id' _).add_const b).div_const 2).fun_add ((((((hasDerivAt_id' _).sub_const b).fun_pow 2).add_const (4 * w ^ 2)).sqrt (by positivity)).div_const 2)
  rw [hder1.deriv, hder2.deriv]
  ring

end DOccupationOfAnIronImpurity
